import Mathlib

/-!
# Coverage and maximum wall temperature in cryogenic passivation

A cold wall at temperature T has N identical, independent sites per area, each holding at most one precursor molecule. Molecules arrive with flux j, stick to empty sites with probability s and leave only by first-order desorption (prefactor n, energy E, Boltzmann constant k). These parameters do not depend on T. An empty site fills at rate a = sj/N; a filled site empties at rate d = n·exp(−E/kT). theta is the coverage (filled fraction) at time t.

A steady coverage of at least q, with 0 < q < 1, requires T ≤ Tmax = e0/ln A if A > 1, where e0 = E/k and A = nNq/(sj(1−q)). B collects the factors of A held fixed: in the flux derivative B = nNq/(s(1−q)), so A = B/j; in the threshold derivative B = nN/(sj), so A = Bq/(1−q).
-/

open Real

namespace CoverageAndMaximumWallTemperatureIn

/-- For positive rates and t > 0, the coverage of an initially bare wall, theta = a/(a + d)·(1 − exp(−(a + d)t)), has a time derivative equal to the sticking term a(1 − theta) minus the desorption term d·theta. -/
theorem bare_wall_coverage_satisfies_rate_balance (t a d theta : ℝ) (ht : 0 < t) (ha : 0 < a) (hd : 0 < d)
    (etheta : theta = a / (a + d) * (1 - exp ((-(a + d)) * t))) :
    deriv (fun t ↦ a / (a + d) * (1 - exp ((-(a + d)) * t))) t = a * (1 - theta) - d * theta := by
  subst etheta
  have hder : HasDerivAt (fun t ↦ a / (a + d) * (1 - exp ((-(a + d)) * t))) _ t :=
    (((hasDerivAt_id' _).const_mul (-(a + d))).exp.const_sub 1).const_mul (a / (a + d))
  rw [hder.deriv]
  field_simp
  ring

/-- The mean filled period 1/d of a site, divided by the mean length 1/a + 1/d of an empty and a filled period together, equals the steady coverage a/(a + d). -/
theorem mean_stay_over_mean_cycle_eq_steady_coverage (a d : ℝ) (ha : 0 < a) (hd : 0 < d) :
    1 / d / (1 / a + 1 / d) = a / (a + d) := by
  field_simp
  ring

/-- For Tmax = e0/ln(B/j) with a nonzero logarithm, the flux j times the derivative of Tmax with respect to j equals Tmax²/e0. -/
theorem max_temperature_derivative_in_log_flux (j e0 B : ℝ) (hj : 0 < j) (he0 : 0 < e0) (hB : 0 < B) (hne : log (B / j) ≠ 0) :
    j * deriv (fun j ↦ e0 / log (B / j)) j = (e0 / log (B / j)) ^ 2 / e0 := by
  have hder : HasDerivAt (fun j ↦ e0 / log (B / j)) _ j :=
    (hasDerivAt_const _ e0).fun_div (((hasDerivAt_const _ B).fun_div (hasDerivAt_id' _) (by positivity)).log (by positivity)) hne
  rw [hder.deriv]
  field_simp
  ring

/-- For Tmax = e0/ln(Bq/(1 − q)) with a nonzero logarithm, the derivative of Tmax with respect to the coverage threshold q equals −Tmax²/(e0·q(1 − q)). -/
theorem max_temperature_derivative_in_coverage_threshold (e0 q B : ℝ) (he0 : 0 < e0) (hq : 0 < q) (hB : 0 < B) (hne : log (B * q / (1 - q)) ≠ 0)
    (hne1 : 1 - q ≠ 0) (hne2 : e0 * q * (1 - q) ≠ 0) :
    deriv (fun q ↦ e0 / log (B * q / (1 - q))) q = (-(e0 / log (B * q / (1 - q))) ^ 2) / (e0 * q * (1 - q)) := by
  have hder : HasDerivAt (fun q ↦ e0 / log (B * q / (1 - q))) _ q :=
    (hasDerivAt_const _ e0).fun_div ((((hasDerivAt_id' _).const_mul B).fun_div ((hasDerivAt_id' _).const_sub 1) hne1).log (by positivity)) hne
  rw [hder.deriv]
  field_simp
  ring

end CoverageAndMaximumWallTemperatureIn
